import Mathlib

/-!
# Parabolic barrier coordinates and the kinetic energy of collinear H + H₂

A particle of mass ms, with position q and momentum p, crosses the parabolic barrier V = V₀ − ms·w²·q²/2, where w is the barrier's angular frequency. Vb = V − V₀ and Kb = p²/(2·ms) + Vb are the potential and total classical energies measured from the barrier top. The combinations xic = p − ms·w·q and etac = −(p + ms·w·q)/(2·ms·w) are the phase-space coordinates ξ and η, which respectively decay and grow exponentially in time.

The exchange H + H₂ is modelled by three atoms of equal mass M on a line. Here d1 and d2 are the time derivatives of the two bond lengths, so the atoms' velocities in the centre-of-mass frame are −(2·d1 + d2)/3, (d1 − d2)/3 and (d1 + 2·d2)/3.

All variables are real numbers, and q, p, ms, w, d1 and d2 are assumed positive.
-/

open Real

namespace ParabolicBarrierCoordinatesAndTheKinetic

/-- The Poisson bracket (∂ξ/∂q)(∂η/∂p) − (∂ξ/∂p)(∂η/∂q) of ξ = p − ms·w·q and η = −(p + ms·w·q)/(2·ms·w) equals 1. -/
theorem poisson_bracket_xi_eta_eq_one (q p ms w : ℝ) (hq : 0 < q) (hp : 0 < p) (hms : 0 < ms) (hw : 0 < w) :
    deriv (fun q ↦ p - ms * w * q) q * deriv (fun p ↦ (-(p + ms * w * q)) / (2 * ms * w)) p - deriv (fun p ↦ p - ms * w * q) p * deriv (fun q ↦ (-(p + ms * w * q)) / (2 * ms * w)) q = 1 := by
  have hder1 : HasDerivAt (fun q ↦ p - ms * w * q) _ q :=
    ((hasDerivAt_id' _).const_mul (ms * w)).const_sub p
  have hder2 : HasDerivAt (fun p ↦ (-(p + ms * w * q)) / (2 * ms * w)) _ p :=
    ((hasDerivAt_id' _).add_const (ms * w * q)).fun_neg.div_const (2 * ms * w)
  have hder3 : HasDerivAt (fun p ↦ p - ms * w * q) _ p :=
    (hasDerivAt_id' _).sub_const (ms * w * q)
  have hder4 : HasDerivAt (fun q ↦ (-(p + ms * w * q)) / (2 * ms * w)) _ q :=
    (((hasDerivAt_id' _).const_mul (ms * w)).const_add p).fun_neg.div_const (2 * ms * w)
  rw [hder1.deriv, hder2.deriv, hder3.deriv, hder4.deriv]
  field_simp
  ring

/-- The classical energy measured from the barrier top equals −w·ξ·η. -/
theorem barrier_energy_eq_neg_frequency_mul_xi_eta (q p ms w Vb Kb etac xic : ℝ) (hq : 0 < q) (hp : 0 < p) (hms : 0 < ms) (hw : 0 < w)
    (eVb : Vb = (-ms) * w ^ 2 * q ^ 2 / 2) (eKb : Kb = p ^ 2 / (2 * ms) + Vb)
    (eetac : etac = (-(p + ms * w * q)) / (2 * ms * w)) (exic : xic = p - ms * w * q) :
    (-w) * xic * etac = Kb := by
  subst exic eetac eKb eVb
  field_simp
  ring

/-- The position is recovered from ξ and η as q = −η − ξ/(2·ms·w). -/
theorem position_in_terms_of_xi_eta (q p ms w etac xic : ℝ) (hq : 0 < q) (hp : 0 < p) (hms : 0 < ms) (hw : 0 < w)
    (eetac : etac = (-(p + ms * w * q)) / (2 * ms * w)) (exic : xic = p - ms * w * q) :
    (-etac) - xic / (2 * ms * w) = q := by
  subst exic eetac
  field_simp
  ring

/-- Half the sum of the three atoms' squared velocities in the centre-of-mass frame, which is their kinetic energy divided by M, equals (d1² + d1·d2 + d2²)/3. -/
theorem collinear_kinetic_energy_in_bond_velocities (d1 d2 : ℝ) (hd1 : 0 < d1) (hd2 : 0 < d2) :
    ((2 * d1 + d2) ^ 2 + (d1 - d2) ^ 2 + (d1 + 2 * d2) ^ 2) / 18 = (d1 ^ 2 + d1 * d2 + d2 ^ 2) / 3 := by
  ring

end ParabolicBarrierCoordinatesAndTheKinetic
